import Mathlib

/-!
# Wavelength offsets at the defocus limit of a zone plate

A zone plate in air focuses collimated light at normal incidence in its first order. Its rings are fixed, so the focus moves when the wavelength λ changes. Nz is the number of half-period zones, l0 the design wavelength and s the numerical aperture, taken as small, so that s is the rim radius divided by the design focal length. The design focal length is then Nz·l0/s². With the fractional wavelength offset δ = (λ − l0)/l0, the focal length at λ is taken as the design focal length divided by 1 + δ. The accepted defocus is l0/(2s²) to either side of the design focus.
-/

open Real

namespace WavelengthOffsetsAtTheDefocusLimit

/-- At the fractional wavelength offset δ = −1/(2Nz + 1), the focal length exceeds the design focal length by exactly the accepted defocus. -/
theorem short_wavelength_focal_shift_eq_accepted_defocus (Nz l0 s : ℝ) (hNz : 0 < Nz) (hl0 : 0 < l0) (hs : 0 < s) (hne : 1 - 1 / (2 * Nz + 1) ≠ 0) :
    Nz * l0 / s ^ 2 * (1 / (1 - 1 / (2 * Nz + 1)) - 1) = l0 / (2 * s ^ 2) := by
  field_simp
  ring

/-- At the fractional wavelength offset δ = 1/(2Nz − 1), the focal length falls short of the design focal length by exactly the accepted defocus. -/
theorem long_wavelength_focal_shift_eq_accepted_defocus (Nz l0 s : ℝ) (hNz : 0 < Nz) (hl0 : 0 < l0) (hs : 0 < s) (hne : 1 + 1 / (2 * Nz - 1) ≠ 0)
    (hne1 : 2 * Nz - 1 ≠ 0) :
    Nz * l0 / s ^ 2 * (1 - 1 / (1 + 1 / (2 * Nz - 1))) = l0 / (2 * s ^ 2) := by
  grind

end WavelengthOffsetsAtTheDefocusLimit
